import Mathlib

/-!
# Wear of Hertzian asperities at fixed separation: the Jacobian in the height density

A flat wafer slides at speed vv over a soft pad at fixed separation. The pad's asperities are independent Hertzian spheres of constant tip radius Rr and contact modulus Es. An asperity whose unloaded height exceeds the wafer plane by x > 0 has contact area π·Rr·x and load (4/3)·Es·√Rr·x^(3/2). By Archard's law, with wear coefficient kk, its height falls at kk·vv times its mean contact pressure: dx/dt = −Cw·√x, where t is time and Cw = 4·kk·vv·Es/(3π√Rr). An asperity now at x therefore started at x₀ = (√x + Cw·t/2)².

The number density φ of asperities per unit area and height obeys the population balance ∂φ/∂t = ∂(Cw·√x·φ)/∂x. Unless stated otherwise, initially φ = (Nn/sg)·exp(−x/sg), with Nn the initial number of contacts per unit area and sg the decay length of the height distribution. The constant Nn/sg is omitted in the balance equations.
-/

open Real

namespace WearOfHertzianAsperitiesAtFixed

/-- The product of kk·vv and the mean Hertzian contact pressure, load over contact area, equals 4·kk·vv·Es/(3π√Rr) times √x. -/
theorem archard_wear_rate_of_hertzian_asperity (x Es Rr kk vv : ℝ) (hx : 0 < x) (hEs : 0 < Es) (hRr : 0 < Rr) (hkk : 0 < kk)
    (hvv : 0 < vv) :
    kk * vv * (4 / 3) * Es * √Rr * (√x) ^ 3 / (π * Rr * x) = 4 * kk * vv * Es / (3 * π * √Rr) * √x := by
  grind

/-- The derivative of √x with respect to x, times the wear velocity −Cw·√x, equals −Cw/2. This is the chain-rule rate of change of √x for an asperity above the wafer plane. -/
theorem sqrt_height_falls_at_constant_rate (x Cw : ℝ) (hx : 0 < x) (hCw : 0 < Cw) :
    deriv (fun x ↦ √x) x * ((-Cw) * √x) = (-Cw) / 2 := by
  have hder : HasDerivAt (fun x ↦ √x) _ x :=
    (hasDerivAt_id' _).sqrt (by positivity)
  rw [hder.deriv]
  field_simp

/-- The derivative of the initial height x₀ = (√x + Cw·t/2)² with respect to the present height x is 1 + Cw·t/(2√x). -/
theorem jacobian_of_initial_height (x t Cw : ℝ) (hx : 0 < x) (ht : 0 < t) (hCw : 0 < Cw) :
    deriv (fun x ↦ (√x + Cw * t / 2) ^ 2) x = 1 + Cw * t / (2 * √x) := by
  have hder : HasDerivAt (fun x ↦ (√x + Cw * t / 2) ^ 2) _ x :=
    (((hasDerivAt_id' _).sqrt (by positivity)).add_const (Cw * t / 2)).fun_pow 2
  rw [hder.deriv]
  field_simp
  ring

/-- For the density φ = exp(−x₀/sg), carried along with the asperities without the Jacobian, ∂φ/∂t − ∂(Cw·√x·φ)/∂x equals −Cw·φ/(2√x), where the population balance requires zero. -/
theorem density_without_jacobian_has_false_sink (x t Cw sg : ℝ) (hx : 0 < x) (ht : 0 < t) (hCw : 0 < Cw) (hsg : 0 < sg) :
    deriv (fun t ↦ exp ((-(√x + Cw * t / 2) ^ 2) / sg)) t - deriv (fun x ↦ Cw * √x * exp ((-(√x + Cw * t / 2) ^ 2) / sg)) x = (-Cw) * exp ((-(√x + Cw * t / 2) ^ 2) / sg) / (2 * √x) := by
  have hder1 : HasDerivAt (fun t ↦ exp ((-(√x + Cw * t / 2) ^ 2) / sg)) _ t :=
    ((((((hasDerivAt_id' _).const_mul Cw).div_const 2).const_add (√x)).fun_pow 2).fun_neg.div_const sg).exp
  have hder2 : HasDerivAt (fun x ↦ Cw * √x * exp ((-(√x + Cw * t / 2) ^ 2) / sg)) _ x :=
    (((hasDerivAt_id' _).sqrt (by positivity)).const_mul Cw).fun_mul (((((hasDerivAt_id' _).sqrt (by positivity)).add_const (Cw * t / 2)).fun_pow 2).fun_neg.div_const sg).exp
  rw [hder1.deriv, hder2.deriv]
  field_simp
  ring

/-- The density exp(−x₀/sg) multiplied by the Jacobian 1 + Cw·t/(2√x) satisfies the population balance for x > 0 and t > 0. -/
theorem exponential_density_with_jacobian_satisfies_population_balance (x t Cw sg : ℝ) (hx : 0 < x) (ht : 0 < t) (hCw : 0 < Cw) (hsg : 0 < sg) :
    deriv (fun t ↦ exp ((-(√x + Cw * t / 2) ^ 2) / sg) * (1 + Cw * t / (2 * √x))) t = deriv (fun x ↦ Cw * √x * exp ((-(√x + Cw * t / 2) ^ 2) / sg) * (1 + Cw * t / (2 * √x))) x := by
  have hder1 : HasDerivAt (fun t ↦ exp ((-(√x + Cw * t / 2) ^ 2) / sg) * (1 + Cw * t / (2 * √x))) _ t :=
    ((((((hasDerivAt_id' _).const_mul Cw).div_const 2).const_add (√x)).fun_pow 2).fun_neg.div_const sg).exp.fun_mul ((((hasDerivAt_id' _).const_mul Cw).div_const (2 * √x)).const_add 1)
  have hder2 : HasDerivAt (fun x ↦ Cw * √x * exp ((-(√x + Cw * t / 2) ^ 2) / sg) * (1 + Cw * t / (2 * √x))) _ x :=
    ((((hasDerivAt_id' _).sqrt (by positivity)).const_mul Cw).fun_mul (((((hasDerivAt_id' _).sqrt (by positivity)).add_const (Cw * t / 2)).fun_pow 2).fun_neg.div_const sg).exp).fun_mul (((hasDerivAt_const _ (Cw * t)).fun_div (((hasDerivAt_id' _).sqrt (by positivity)).const_mul 2) (by positivity)).const_add 1)
  rw [hder1.deriv, hder2.deriv]
  field_simp
  ring

/-- For the alternative initial profile 1/(1 + x²), the density 1/(1 + x₀²) multiplied by the Jacobian 1 + Cw·t/(2√x) satisfies the population balance for x > 0 and t > 0. -/
theorem lorentzian_density_with_jacobian_satisfies_population_balance (x t Cw : ℝ) (hx : 0 < x) (ht : 0 < t) (hCw : 0 < Cw) :
    deriv (fun t ↦ (1 + Cw * t / (2 * √x)) / (1 + (√x + Cw * t / 2) ^ 4)) t = deriv (fun x ↦ Cw * √x * (1 + Cw * t / (2 * √x)) / (1 + (√x + Cw * t / 2) ^ 4)) x := by
  have hder1 : HasDerivAt (fun t ↦ (1 + Cw * t / (2 * √x)) / (1 + (√x + Cw * t / 2) ^ 4)) _ t :=
    ((((hasDerivAt_id' _).const_mul Cw).div_const (2 * √x)).const_add 1).fun_div ((((((hasDerivAt_id' _).const_mul Cw).div_const 2).const_add (√x)).fun_pow 4).const_add 1) (by positivity)
  have hder2 : HasDerivAt (fun x ↦ Cw * √x * (1 + Cw * t / (2 * √x)) / (1 + (√x + Cw * t / 2) ^ 4)) _ x :=
    ((((hasDerivAt_id' _).sqrt (by positivity)).const_mul Cw).fun_mul (((hasDerivAt_const _ (Cw * t)).fun_div (((hasDerivAt_id' _).sqrt (by positivity)).const_mul 2) (by positivity)).const_add 1)).fun_div (((((hasDerivAt_id' _).sqrt (by positivity)).add_const (Cw * t / 2)).fun_pow 4).const_add 1) (by positivity)
  rw [hder1.deriv, hder2.deriv]
  field_simp
  ring

/-- The time derivative of Nn·[1 − exp(−Cw²t²/(4·sg))], the number of asperities per unit area worn down to the wafer plane, equals Cw²t/2 times the initial density at height Cw²t²/4 above the plane. -/
theorem arrival_rate_at_wafer_plane (t Cw sg Nn : ℝ) (ht : 0 < t) (hCw : 0 < Cw) (hsg : 0 < sg) (hNn : 0 < Nn) :
    deriv (fun t ↦ Nn * (1 - exp ((-Cw ^ 2) * t ^ 2 / (4 * sg)))) t = Cw ^ 2 * t / 2 * (Nn / sg) * exp ((-Cw ^ 2) * t ^ 2 / (4 * sg)) := by
  have hder : HasDerivAt (fun t ↦ Nn * (1 - exp ((-Cw ^ 2) * t ^ 2 / (4 * sg)))) _ t :=
    (((((hasDerivAt_id' _).fun_pow 2).const_mul (-Cw ^ 2)).div_const (4 * sg)).exp.const_sub 1).const_mul Nn
  rw [hder.deriv]
  ring

end WearOfHertzianAsperitiesAtFixed
